import Mathlib

/-!
# Unlike-Bond Bounds and L1₀ Order in an fcc Cu–Au Model

An fcc Cu–Au crystal with four sublattices is treated in the cluster-site approximation, with ζ tetrahedral clusters per site. Each unlike nearest-neighbour bond has energy −v, each like bond energy zero.

x is the Au fraction. For ζ = 1, the disordered phase is locally stable against atom transfer between sublattices when it has fewer than 16x(1 − x) unlike bonds per site. For 1/4 ≤ x ≤ 1/2, the ground-state hull limits this number to 2 + 4x.

For L1₀ order at x = 1/2, hf is the dimensionless field favouring Cu, +hf on two sublattices and −hf on the other two. y = exp(v/(ζkT)) is the Boltzmann parameter, Z the sum of the statistical weights of a tetrahedron, and m the Cu fraction minus the Au fraction on the sublattices with field +hf.
-/

open Real

namespace UnlikeBondBoundsAndLOrder

/-- The stability bound 16x(1 − x) on the number of unlike bonds per site, minus the hull bound 2 + 4x, equals 2(1 − 2x)(4x − 1). -/
theorem stability_bound_sub_hull_bound_factorization (x : ℝ) :
    16 * x * (1 - x) - (2 + 4 * x) = 2 * (1 - 2 * x) * (4 * x - 1) := by
  ring

/-- For positive hf and y, the L1₀ order parameter m, given by its explicit formula in hyperbolic functions, equals one quarter of the derivative of ln Z with respect to the field hf at fixed y. -/
theorem order_parameter_eq_quarter_deriv_log_cluster_sum (hf y Z m : ℝ) (hhf : 0 < hf) (hy : 0 < y)
    (eZ : Z = 2 + 8 * y ^ 3 * cosh (2 * hf) + y ^ 4 * (4 + 2 * cosh (4 * hf)))
    (em : m = (4 * y ^ 3 * sinh (2 * hf) + 2 * y ^ 4 * sinh (4 * hf)) / Z) :
    m = deriv (fun hf ↦ log (2 + 8 * y ^ 3 * cosh (2 * hf) + y ^ 4 * (4 + 2 * cosh (4 * hf)))) hf / 4 := by
  subst em eZ
  have hder : HasDerivAt (fun hf ↦ log (2 + 8 * y ^ 3 * cosh (2 * hf) + y ^ 4 * (4 + 2 * cosh (4 * hf)))) _ hf :=
    (((((hasDerivAt_id' _).const_mul 2).cosh.const_mul (8 * y ^ 3)).const_add 2).fun_add (((((hasDerivAt_id' _).const_mul 4).cosh.const_mul 2).const_add 4).const_mul (y ^ 4))).log (by positivity)
  rw [hder.deriv]
  ring

end UnlikeBondBoundsAndLOrder
